import Mathlib

/-!
# Inelastic cotunnelling through a grain: charging costs and discrete levels

A grain between two leads has the electrostatic energy E_c(N − n_g)², with N excess electrons and n_g set by a gate. The offset is x = n_g − N, with 0 < x < 1/2 here. In units of E_c, adding an electron costs 1 − 2x and removing one costs 1 + 2x.

In inelastic cotunnelling one electron enters the grain and another leaves, so an electron-hole pair remains. The last theorem takes zero temperature, constant virtual energies and equally spaced levels, with spacing δ for each spin and the Fermi level midway between two levels. The bias energy is eV = nδ, with n a positive whole number. For each choice of spins, m pairs have energy mδ. In units of δ, the leads' phase space is n − m, and the total weight is Σ m(n − m) = n·n(n + 1)/2 − n(n + 1)(2n + 1)/6. For dense levels it is n³/6.
-/

open Real

namespace InelasticCotunnellingThroughAGrainCharging

/-- When an electron is added to the grain, the electrostatic energy in units of E_c changes from x² to (1 − x)², a difference of 1 − 2x. -/
theorem electrostatic_cost_of_adding_an_electron (x : ℝ) (hx : 0 < x) :
    (1 - x) ^ 2 - x ^ 2 = 1 - 2 * x := by
  ring

/-- The reciprocal costs of adding and of removing an electron add up to 2/(1 − 4x²), in units of 1/E_c. -/
theorem sum_of_reciprocal_charging_costs (x : ℝ) (hx : 0 < x) (hne : 1 - 2 * x ≠ 0) (hne1 : 1 - 4 * x ^ 2 ≠ 0) :
    1 / (1 - 2 * x) + 1 / (1 + 2 * x) = 2 / (1 - 4 * x ^ 2) := by
  grind

/-- At the bias energy nδ, the inelastic weight for equally spaced levels, in its summed form, is 1 − 1/n² times the weight for dense levels. -/
theorem ratio_of_discrete_to_dense_inelastic_weight (n : ℝ) (hn : 0 < n) :
    6 / n ^ 3 * (n * n * (n + 1) / 2 - n * (n + 1) * (2 * n + 1) / 6) = 1 - 1 / n ^ 2 := by
  field_simp
  ring

end InelasticCotunnellingThroughAGrainCharging
